import Mathlib

/-!
# Hole capture through a metastable state: decay rates and field dependence

A neutral oxide trap captures a hole into a metastable charged state, which either returns to neutral or relaxes to the stable charged state. The jumps are Markovian, with rates constant in time.

In the discriminant identity, ka, kb and kc are the rates of capture, return and relaxation. In the steepness formula, ka and kb are the capture and return rates extrapolated to zero field, af and bf are these rates in the field, and kc is the field-independent relaxation rate. There v = qxF/(k_B·T), with elementary charge q, trap distance x from the channel interface, magnitude F of the uniform oxide field and temperature T. The field lowers the capture barrier by th·qxF and raises the return barrier by (1 − th)·qxF. The mean capture time is (af + bf + kc)/(af·kc).
-/

open Real

namespace HoleCaptureThroughAMetastableState

/-- The discriminant of the quadratic equation k² − (ka + kb + kc)·k + ka·kc = 0 for the decay rates k of the probability that capture is still pending equals (ka − kc)² + kb² + 2·kb·(ka + kc). -/
theorem decay_rate_discriminant_eq (ka kb kc : ℝ) (hka : 0 < ka) (hkb : 0 < kb) (hkc : 0 < kc) :
    (ka + kb + kc) ^ 2 - 4 * ka * kc = (ka - kc) ^ 2 + kb ^ 2 + 2 * kb * (ka + kc) := by
  ring

/-- The negative derivative of the logarithm of the mean capture time with respect to the reduced field v is (th·kc + bf)/(af + bf + kc). -/
theorem neg_log_deriv_mean_capture_time (ka kb kc v th af bf : ℝ) (hka : 0 < ka) (hkb : 0 < kb) (hkc : 0 < kc) (hv : 0 < v)
    (hth : 0 < th) (eaf : af = ka * exp (th * v)) (ebf : bf = kb * exp ((-(1 - th)) * v)) :
    -deriv (fun v ↦ log ((ka * exp (th * v) + kb * exp ((-(1 - th)) * v) + kc) / (ka * exp (th * v) * kc))) v = (th * kc + bf) / (af + bf + kc) := by
  subst ebf eaf
  have hder : HasDerivAt (fun v ↦ log ((ka * exp (th * v) + kb * exp ((-(1 - th)) * v) + kc) / (ka * exp (th * v) * kc))) _ v :=
    ((((((hasDerivAt_id' _).const_mul th).exp.const_mul ka).fun_add (((hasDerivAt_id' _).const_mul (-(1 - th))).exp.const_mul kb)).add_const kc).fun_div ((((hasDerivAt_id' _).const_mul th).exp.const_mul ka).mul_const kc) (by positivity)).log (by positivity)
  rw [hder.deriv]
  field_simp
  ring

end HoleCaptureThroughAMetastableState
